import Mathlib

/-!
# Two electrons at a nucleus: the angular term of the local energy and the interelectronic distance

Two electrons in a singlet S state move about a fixed nucleus of charge Z. Their distances from it are r1 and r2, and their separation is r12. The unit vectors u₁, u₂ point from the nucleus to the electrons, and u₁₂ from electron 2 to electron 1. In atomic units, Ψ = exp(−Z·r1 − Z·r2 + r12/2) has local energy −Z² − 1/4 + ZW/2, with W = u₁₂·(u₁ − u₂).

The law of cosines expresses A1 = 2u₁·u₁₂, A2 = −2u₂·u₁₂ and xs = u₁·u₂ through the three distances; these expressions are premises. Ws denotes (r1 + r2)(1 − xs)/r12.

With t = min(r1, r2)/max(r1, r2) and xt the cosine u₁·u₂, the quantity 1 + t² − 2t·xt is (r12/max(r1, r2))². The real variable y parametrises this cosine through xt = −y + t(1 − y²)/2.
-/

open Real

namespace TwoElectronsAtANucleusThe

/-- For positive distances r1, r2 and r12, the angular term W = (A1 + A2)/2 of the local energy equals (r1 + r2)(1 − xs)/r12, where xs is the cosine of the angle between the electrons at the nucleus. -/
theorem local_energy_angular_term_closed_form (r1 r2 r12 A1 A2 xs Ws : ℝ) (hr1 : 0 < r1) (hr2 : 0 < r2) (hr12 : 0 < r12)
    (eA1 : A1 = (r1 ^ 2 - r2 ^ 2 + r12 ^ 2) / (r1 * r12))
    (eA2 : A2 = (r2 ^ 2 - r1 ^ 2 + r12 ^ 2) / (r2 * r12))
    (exs : xs = (r1 ^ 2 + r2 ^ 2 - r12 ^ 2) / (2 * r1 * r2))
    (eWs : Ws = (r1 + r2) * (1 - xs) / r12) :
    (A1 + A2) / 2 = Ws := by
  subst eWs exs eA2 eA1
  field_simp
  ring

/-- For t > 0 and the cosine written as xt = −y + t(1 − y²)/2, the squared electron separation in units of the larger radius, 1 + t² − 2t·xt, equals (1 + ty)². -/
theorem scaled_separation_squared_is_perfect_square (t y xt : ℝ) (ht : 0 < t) (ext : xt = (-y) + t * (1 - y ^ 2) / 2) :
    1 + t ^ 2 - 2 * t * xt = (1 + t * y) ^ 2 := by
  subst ext
  ring

end TwoElectronsAtANucleusThe
